import Mathlib

/-!
# Switching a perpendicular Fe/MgO film with a voltage pulse

A uniformly magnetised film on an oxide has its easy axis along the normal z and lies in a constant in-plane field H along x. A rectangular voltage pulse V lowers the perpendicular anisotropy, which vanishes at V = V_c. The magnetisation direction is a unit vector with components m_x, m_y, m_z.

hs is H/H_K, where H_K is the anisotropy field at zero voltage, u is V/V_c, and al is the Gilbert damping. x stands for m_x, z for m_z, and q for 1 − hs² − z². Without voltage, the energy density in units of the effective anisotropy constant K_eff is −m_z² − 2·hs·m_x. The film starts in equilibrium, at m_x = hs and m_y = 0. The relations for m_y² and for the voltage window are for a pulse without damping.
-/

open Real

namespace SwitchingAPerpendicularFeMgoFilm

/-- After a half turn at V = V_c, damping changes |m_z| by the factor 1/(cosh(π·al) + hs·sinh(π·al)). The derivative of this factor with respect to al at al = 0 is −π·hs. -/
theorem deriv_half_turn_factor_at_zero_damping (hs : ℝ) (hhs : 0 < hs) (hne : cosh (π * 0) + hs * sinh (π * 0) ≠ 0) :
    deriv (fun al ↦ 1 / (cosh (π * al) + hs * sinh (π * al))) 0 = (-π) * hs := by
  have hder : HasDerivAt (fun al ↦ 1 / (cosh (π * al) + hs * sinh (π * al))) _ 0 :=
    (hasDerivAt_const _ 1).fun_div (((hasDerivAt_id' _).const_mul π).cosh.fun_add (((hasDerivAt_id' _).const_mul π).sinh.const_mul hs)) (by positivity)
  rw [hder.deriv]
  simp
  ring

/-- For a magnetisation with m_y = 0, the zero-voltage energy measured from −2·hs, its lowest value on the equator m_z = 0, equals −(1 − x)(1 + x − 2·hs). -/
theorem energy_relative_to_equator_minimum_factored (x hs : ℝ) (hhs : 0 < hs) :
    (-(1 - x ^ 2)) - 2 * hs * x + 2 * hs = (-(1 - x)) * (1 + x - 2 * hs) := by
  ring

/-- If m_x = hs + (1 − u)q/(2·hs) during the pulse, the unit length of the magnetisation vector gives m_y² = uq − (1 − u)²q²/(4·hs²). -/
theorem my_sq_from_unit_length (z u hs q : ℝ) (hu : 0 < u) (hhs : 0 < hs) (eq : q = 1 - hs ^ 2 - z ^ 2) :
    1 - z ^ 2 - (hs + (1 - u) * q / (2 * hs)) ^ 2 = u * q - (1 - u) ^ 2 * q ^ 2 / (4 * hs ^ 2) := by
  subst eq
  field_simp
  ring

/-- The polynomial in u whose zeros are the edges of the switching window splits into two linear factors, one for the edge (1 − hs)/(1 + hs) and one for the edge (1 + hs)/(1 − hs). -/
theorem switching_window_polynomial_factored (u hs : ℝ) (hu : 0 < u) (hhs : 0 < hs) :
    (1 - u) ^ 2 * (1 - hs ^ 2) - 4 * hs ^ 2 * u = ((1 + hs) * u - (1 - hs)) * ((1 - hs) * u - (1 + hs)) := by
  ring

/-- At zero voltage, the energy −2·hs on the equator lies above the energy of the equilibrium state m_x = hs, m_z² = 1 − hs² by (1 − hs)², in units of K_eff. -/
theorem zero_voltage_barrier_eq_sq (hs : ℝ) (hhs : 0 < hs) :
    (-2) * hs - ((-(1 - hs ^ 2)) - 2 * hs ^ 2) = (1 - hs) ^ 2 := by
  ring

end SwitchingAPerpendicularFeMgoFilm
